import Mathlib

/-!
# Coverage recovery and removal rate in polishing with periodic and Poisson contacts

A polished surface consists of fresh and reacted sites. Fresh sites react at first-order rate k to depth d. Instantaneous contacts, timed independently of the surface with mean interval tau, remove each reacted site with probability f, exposing a fresh one. Coverage is the reacted fraction: th is its value after time t without contact, and u its starting value (except in depth_over_removal_rate, where u is the mean probability of staying fresh through an interval). For periodic contacts, q = exp(−k·tau) is that probability, and thm is the steady coverage just before a contact. For Poisson contacts, thmean is the mean coverage at time t, thP its stationary value, and Rpoi the mean depth removed per unit time. The reduced interval is x = k·tau. The theorems check algebra and calculus steps, taking the model's formulas as given.
-/

open Real

namespace CoverageRecoveryAndRemovalRateIn

/-- The coverage th = 1 − (1 − u)·exp(−k·t) between contacts has time derivative k·(1 − th). -/
theorem coverage_recovery_solves_rate_equation (k t u th : ℝ) (hk : 0 < k) (ht : 0 < t) (hu : 0 < u)
    (eth : th = 1 - (1 - u) * exp ((-k) * t)) :
    deriv (fun t ↦ 1 - (1 - u) * exp ((-k) * t)) t = k * (1 - th) := by
  subst eth
  have hder : HasDerivAt (fun t ↦ 1 - (1 - u) * exp ((-k) * t)) _ t :=
    (((hasDerivAt_id' _).const_mul (-k)).exp.const_mul (1 - u)).const_sub 1
  rw [hder.deriv]
  ring

/-- If a contact lowers the coverage from u to (1 − f)·u, the coverage after recovery for a time tau, 1 − (1 − (1 − f)·u)·q, equals 1 − q + (1 − f)·q·u. -/
theorem coverage_from_one_contact_to_next (k tau f u q : ℝ) (hk : 0 < k) (htau : 0 < tau) (hf : 0 < f) (hu : 0 < u)
    (eq : q = exp ((-k) * tau)) :
    1 - (1 - (1 - f) * u) * q = 1 - q + (1 - f) * q * u := by
  subst eq
  ring

/-- The coverage thm = (1 − q)/(1 − (1 − f)·q) is unchanged by one contact followed by recovery for a time tau. -/
theorem periodic_coverage_is_fixed_point (k tau f q thm : ℝ) (hk : 0 < k) (htau : 0 < tau) (hf : 0 < f)
    (hne : 1 - (1 - f) * q ≠ 0) (eq : q = exp ((-k) * tau))
    (ethm : thm = (1 - q) / (1 - (1 - f) * q)) :
    1 - q + (1 - f) * q * thm = thm := by
  subst ethm eq
  grind

/-- One contact followed by recovery for a time tau multiplies the deviation of the coverage u from thm by (1 − f)·q. -/
theorem coverage_deviation_scales_each_period (k tau f u q thm : ℝ) (hk : 0 < k) (htau : 0 < tau) (hf : 0 < f) (hu : 0 < u)
    (hne : 1 - (1 - f) * q ≠ 0) (eq : q = exp ((-k) * tau))
    (ethm : thm = (1 - q) / (1 - (1 - f) * q)) :
    1 - q + (1 - f) * q * u - thm = (1 - f) * q * (u - thm) := by
  subst ethm eq
  grind

/-- In the steady periodic cycle, the fraction of sites that react during one interval, (1 − (1 − f)·thm)·(1 − q), equals the fraction f·thm removed by one contact. -/
theorem periodic_cycle_material_balance (k tau f q thm : ℝ) (hk : 0 < k) (htau : 0 < tau) (hf : 0 < f)
    (hne : 1 - (1 - f) * q ≠ 0) (eq : q = exp ((-k) * tau))
    (ethm : thm = (1 - q) / (1 - (1 - f) * q)) :
    (1 - (1 - f) * thm) * (1 - q) = f * thm := by
  subst ethm eq
  grind

/-- For the removal rate R = d·f·(1 − u)/(tau·(1 − (1 − f)·u)), where u is the mean probability that a fresh site stays fresh through an interval, d/R = tau/f + tau·u/(1 − u), provided the denominators are nonzero. -/
theorem depth_over_removal_rate (tau d f u : ℝ) (htau : 0 < tau) (hd : 0 < d) (hf : 0 < f) (hu : 0 < u)
    (hne : d * f * (1 - u) / (tau * (1 - (1 - f) * u)) ≠ 0)
    (hne1 : tau * (1 - (1 - f) * u) ≠ 0) (hne2 : 1 - u ≠ 0) :
    d / (d * f * (1 - u) / (tau * (1 - (1 - f) * u))) = tau / f + tau * u / (1 - u) := by
  field_simp
  ring

/-- The reciprocal of the Poisson removal rate Rpoi = d·k·f/(k·tau + f) is the sum of the reciprocals of the chemical limit d·k and the mechanical limit d·f/tau. -/
theorem poisson_rate_series_law (k tau d f Rpoi : ℝ) (hk : 0 < k) (htau : 0 < tau) (hd : 0 < d) (hf : 0 < f)
    (eRpoi : Rpoi = d * k * f / (k * tau + f)) :
    1 / Rpoi = 1 / (d * k) + tau / (d * f) := by
  subst eRpoi
  field_simp
  ring

/-- The mean coverage thmean, relaxing exponentially at rate k + f/tau from u to thP = k·tau/(k·tau + f), has time derivative k·(1 − thmean) − f·thmean/tau. -/
theorem poisson_mean_coverage_solves_rate_equation (k tau t f u thP thmean : ℝ) (hk : 0 < k) (htau : 0 < tau) (ht : 0 < t) (hf : 0 < f)
    (hu : 0 < u) (ethP : thP = k * tau / (k * tau + f))
    (ethmean : thmean = thP + (u - thP) * exp ((-(k + f / tau)) * t)) :
    deriv (fun t ↦ k * tau / (k * tau + f) + (u - k * tau / (k * tau + f)) * exp ((-(k + f / tau)) * t)) t = k * (1 - thmean) - f * thmean / tau := by
  subst ethmean ethP
  have hder : HasDerivAt (fun t ↦ k * tau / (k * tau + f) + (u - k * tau / (k * tau + f)) * exp ((-(k + f / tau)) * t)) _ t :=
    (((hasDerivAt_id' _).const_mul (-(k + f / tau))).exp.const_mul (u - k * tau / (k * tau + f))).const_add (k * tau / (k * tau + f))
  rw [hder.deriv]
  field_simp
  ring

/-- For complete removal (f = 1), the ratio of the periodic to the Poisson removal rate, (1 + 1/x)/(1 + 1/(exp(x) − 1)), equals (1 + 1/x)·(1 − exp(−x)). -/
theorem periodic_to_poisson_ratio_at_complete_removal (x : ℝ) (hx : 0 < x) (hne : 1 + 1 / (exp x - 1) ≠ 0) (hne1 : exp x - 1 ≠ 0) :
    (1 + 1 / x) / (1 + 1 / (exp x - 1)) = (1 + 1 / x) * (1 - exp (-x)) := by
  simp only [Real.exp_add, Real.exp_sub, Real.exp_neg]
  field_simp
  ring

/-- The logarithmic sensitivity of the Poisson removal rate to the contact frequency 1/tau, −(tau/Rpoi)·∂Rpoi/∂tau, equals the stationary coverage thP. -/
theorem poisson_rate_exponent_in_contact_frequency (k tau d f Rpoi thP : ℝ) (hk : 0 < k) (htau : 0 < tau) (hd : 0 < d) (hf : 0 < f)
    (eRpoi : Rpoi = d * k * f / (k * tau + f)) (ethP : thP = k * tau / (k * tau + f)) :
    (-tau) * deriv (fun tau ↦ d * k * f / (k * tau + f)) tau / Rpoi = thP := by
  subst ethP eRpoi
  have hder : HasDerivAt (fun tau ↦ d * k * f / (k * tau + f)) _ tau :=
    (hasDerivAt_const _ (d * k * f)).fun_div (((hasDerivAt_id' _).const_mul k).add_const f) (by positivity)
  rw [hder.deriv]
  field_simp
  ring

/-- The logarithmic sensitivity of the Poisson removal rate to the reaction rate k, (k/Rpoi)·∂Rpoi/∂k, equals the stationary fresh fraction 1 − thP. -/
theorem poisson_rate_exponent_in_reaction_rate (k tau d f Rpoi thP : ℝ) (hk : 0 < k) (htau : 0 < tau) (hd : 0 < d) (hf : 0 < f)
    (eRpoi : Rpoi = d * k * f / (k * tau + f)) (ethP : thP = k * tau / (k * tau + f)) :
    k * deriv (fun k ↦ d * k * f / (k * tau + f)) k / Rpoi = 1 - thP := by
  subst ethP eRpoi
  have hder : HasDerivAt (fun k ↦ d * k * f / (k * tau + f)) _ k :=
    (((hasDerivAt_id' _).const_mul d).mul_const f).fun_div (((hasDerivAt_id' _).mul_const tau).add_const f) (by positivity)
  rw [hder.deriv]
  field_simp

end CoverageRecoveryAndRemovalRateIn
